import Mathlib

/-!
# Excess carrier density around a spherical generation volume

An electron beam creates electron-hole pairs at the total rate G (pairs per unit time), uniformly within a sphere of radius R in an infinite, homogeneous, isotropic crystal. The pairs diffuse with the constant diffusion coefficient D and recombine with the constant lifetime tau. The excess pair density is measured from equilibrium, is in the steady state and decays to zero far from the sphere. The distance from the centre of the sphere is r, and L = √(D·tau) is the diffusion length, so that the lifetime also appears as L²/D. The generation rate per unit volume inside the sphere is 3G/(4πR³). The excess density at the centre, which is the peak density, is n0t.
-/

open Real

namespace ExcessCarrierDensityAroundASpherical

/-- The expressions for the excess pair density inside and outside the generation sphere have the same derivative with respect to r at the edge r = R. -/
theorem radial_density_derivatives_match_at_sphere_edge (G D R L : ℝ) (hG : 0 < G) (hD : 0 < D) (hR : 0 < R) (hL : 0 < L) :
    deriv (fun r ↦ 3 * G / (4 * π * R ^ 3) * (L ^ 2 / D) * (1 - (1 + R / L) * exp ((-R) / L) * L * sinh (r / L) / r)) R = deriv (fun r ↦ 3 * G / (4 * π * R ^ 3) * (L ^ 2 / D) * L * (R / L * cosh (R / L) - sinh (R / L)) * exp ((-r) / L) / r) R := by
  have hder1 : HasDerivAt (fun r ↦ 3 * G / (4 * π * R ^ 3) * (L ^ 2 / D) * (1 - (1 + R / L) * exp ((-R) / L) * L * sinh (r / L) / r)) _ R :=
    (((((hasDerivAt_id' _).div_const L).sinh.const_mul ((1 + R / L) * exp ((-R) / L) * L)).fun_div (hasDerivAt_id' _) (by positivity)).const_sub 1).const_mul (3 * G / (4 * π * R ^ 3) * (L ^ 2 / D))
  have hder2 : HasDerivAt (fun r ↦ 3 * G / (4 * π * R ^ 3) * (L ^ 2 / D) * L * (R / L * cosh (R / L) - sinh (R / L)) * exp ((-r) / L) / r) _ R :=
    (((hasDerivAt_id' _).fun_neg.div_const L).exp.const_mul (3 * G / (4 * π * R ^ 3) * (L ^ 2 / D) * L * (R / L * cosh (R / L) - sinh (R / L)))).fun_div (hasDerivAt_id' _) (by positivity)
  rw [hder1.deriv, hder2.deriv]
  ring

/-- With G, R and tau held fixed, the logarithmic derivative of the peak density with respect to ln D is −S/2. Here S = x²e^(−x)/(1 − (1 + x)e^(−x)), and x = R/√(D·tau) is the ratio of the sphere radius to the diffusion length. -/
theorem peak_density_log_derivative_wrt_diffusion_coefficient (G D R tau n0t : ℝ) (hG : 0 < G) (hD : 0 < D) (hR : 0 < R) (htau : 0 < tau)
    (hne : n0t ≠ 0) (hne1 : 1 - (1 + R / √(D * tau)) * exp (-(R / √(D * tau))) ≠ 0)
    (en0t : n0t = 3 * G * tau / (4 * π * R ^ 3) * (1 - (1 + R / √(D * tau)) * exp ((-R) / √(D * tau)))) :
    D * deriv (fun D ↦ 3 * G * tau / (4 * π * R ^ 3) * (1 - (1 + R / √(D * tau)) * exp ((-R) / √(D * tau)))) D / n0t = (-((R / √(D * tau)) ^ 2 * exp (-(R / √(D * tau))) / (1 - (1 + R / √(D * tau)) * exp (-(R / √(D * tau)))))) / 2 := by
  subst en0t
  have hder : HasDerivAt (fun D ↦ 3 * G * tau / (4 * π * R ^ 3) * (1 - (1 + R / √(D * tau)) * exp ((-R) / √(D * tau)))) _ D :=
    (((((hasDerivAt_const _ R).fun_div (((hasDerivAt_id' _).mul_const tau).sqrt (by positivity)) (by positivity)).const_add 1).fun_mul ((hasDerivAt_const _ (-R)).fun_div (((hasDerivAt_id' _).mul_const tau).sqrt (by positivity)) (by positivity)).exp).const_sub 1).const_mul (3 * G * tau / (4 * π * R ^ 3))
  rw [hder.deriv]
  field_simp
  rw [Real.sq_sqrt (by positivity)]
  ring

end ExcessCarrierDensityAroundASpherical
